import Mathlib

/-!
# Kalman gain and error variance for a drifting etch rate

An etch rate drifts as a random walk and is read once per interval. Drift increments and measurement errors have mean zero and are uncorrelated with each other, over time and with the initial rate. The previous estimate serves as the prediction, and the update moves it by a fraction g, the gain, of the difference between reading and prediction. M is the variance of the prediction error and r the variance of the measurement error. The updated estimate then has the error variance (1 − g)²M + g²r. The drift ratio rho is the variance of one drift increment divided by r. If x is the variance-minimising gain in one interval, that in the next interval is (x + rho)/(x + rho + 1).
-/

open Real

namespace KalmanGainAndErrorVarianceFor

/-- The error variance of the updated estimate is the sum of a squared term, which vanishes at the gain M/(M + r), and the gain-independent term M r/(M + r). -/
theorem updated_variance_complete_square (M r g : ℝ) (hM : 0 < M) (hr : 0 < r) (hg : 0 < g) :
    (1 - g) ^ 2 * M + g ^ 2 * r = (M + r) * (g - M / (M + r)) ^ 2 + M * r / (M + r) := by
  field_simp
  ring

/-- The derivative of the updated error variance with respect to the gain is zero at the gain M/(M + r). -/
theorem deriv_updated_variance_eq_zero_at_kalman_gain (M r : ℝ) (hM : 0 < M) (hr : 0 < r) :
    deriv (fun g ↦ (1 - g) ^ 2 * M + g ^ 2 * r) (M / (M + r)) = 0 := by
  have hder : HasDerivAt (fun g ↦ (1 - g) ^ 2 * M + g ^ 2 * r) _ (M / (M + r)) :=
    ((((hasDerivAt_id' _).const_sub 1).fun_pow 2).mul_const M).fun_add (((hasDerivAt_id' _).fun_pow 2).mul_const r)
  rw [hder.deriv]
  field_simp
  ring

/-- The gain in the next interval equals one minus the reciprocal of x + rho + 1, where x is the present gain. -/
theorem next_gain_eq_one_sub_inv (rho x : ℝ) (hrho : 0 < rho) (hx : 0 < x) :
    (x + rho) / (x + rho + 1) = 1 - 1 / (x + rho + 1) := by
  field_simp
  ring

end KalmanGainAndErrorVarianceFor
